import Mathlib

/-!
# Pad stiffness and modulus from stick-slip marks: load-scale error and error propagation

A rigid ceria agglomerate, held by an elastic pad and dragged slowly over oxide, sticks and slips, leaving one mark per cycle. The friction coefficients μs > μk are constant. The lateral forces at the end and start of a stick interval and the mark spacing are proportional to the load, with slopes pp = μs, tt = 2μk − μs and bb, respectively. The pad contact is a circle of radius aS, with shear stiffness (pp − tt)/bb = 8·aS·gS. Here gS = G/(2 − ν) is the pad's effective modulus, G its shear modulus and ν its Poisson ratio (assumed 0.5). The random errors are independent: VV is the variance of each of pp and tt, UU that of bb, and WW that of aS. The true loads are 1 + ee times the load readings.
-/

open Real

namespace PadStiffnessAndModulusFromStick

/-- Dividing all three slopes by 1 + ee, for a positive relative load-scale error ee, leaves the contact stiffness (pp − tt)/bb unchanged. -/
theorem stiffness_unchanged_by_load_scale (pp tt bb ee : ℝ) (hpp : 0 < pp) (htt : 0 < tt) (hbb : 0 < bb) (hee : 0 < ee) :
    (pp / (1 + ee) - tt / (1 + ee)) / (bb / (1 + ee)) = (pp - tt) / bb := by
  field_simp

/-- For the effective modulus gS = (pp − tt)/(8·aS·bb) with pp ≠ tt, the squared partial derivatives with respect to pp, tt, bb and aS, each multiplied by the corresponding variance, sum to gS²·(2·VV/(pp − tt)² + UU/bb² + WW/aS²). -/
theorem first_order_variance_of_effective_modulus (aS pp tt bb VV UU WW gS : ℝ) (haS : 0 < aS) (hpp : 0 < pp) (htt : 0 < tt) (hbb : 0 < bb)
    (hVV : 0 < VV) (hUU : 0 < UU) (hWW : 0 < WW) (hne : (pp - tt) ^ 2 ≠ 0)
    (egS : gS = (pp - tt) / (8 * aS * bb)) :
    (deriv (fun pp ↦ (pp - tt) / (8 * aS * bb)) pp) ^ 2 * VV + (deriv (fun tt ↦ (pp - tt) / (8 * aS * bb)) tt) ^ 2 * VV + (deriv (fun bb ↦ (pp - tt) / (8 * aS * bb)) bb) ^ 2 * UU + (deriv (fun aS ↦ (pp - tt) / (8 * aS * bb)) aS) ^ 2 * WW = gS ^ 2 * (2 * VV / (pp - tt) ^ 2 + UU / bb ^ 2 + WW / aS ^ 2) := by
  subst egS
  have hder1 : HasDerivAt (fun pp ↦ (pp - tt) / (8 * aS * bb)) _ pp :=
    ((hasDerivAt_id' _).sub_const tt).div_const (8 * aS * bb)
  have hder2 : HasDerivAt (fun tt ↦ (pp - tt) / (8 * aS * bb)) _ tt :=
    ((hasDerivAt_id' _).const_sub pp).div_const (8 * aS * bb)
  have hder3 : HasDerivAt (fun bb ↦ (pp - tt) / (8 * aS * bb)) _ bb :=
    (hasDerivAt_const _ (pp - tt)).fun_div ((hasDerivAt_id' _).const_mul (8 * aS)) (by positivity)
  have hder4 : HasDerivAt (fun aS ↦ (pp - tt) / (8 * aS * bb)) _ aS :=
    (hasDerivAt_const _ (pp - tt)).fun_div (((hasDerivAt_id' _).const_mul 8).mul_const bb) (by positivity)
  rw [hder1.deriv, hder2.deriv, hder3.deriv, hder4.deriv]
  grind

end PadStiffnessAndModulusFromStick
